import Mathlib

/-!
# Electron tunnelling between two graphene layers at different temperatures

Two graphene layers, L and R, are separated by an hBN tunnel barrier. Tunnelling is elastic and of lowest order, and each layer has a Fermi distribution with its own temperature, T_L or T_R, with mean T. A voltage V puts the chemical potentials at eV/2 in L and −eV/2 in R, where e > 0 is the elementary charge; k is the Boltzmann constant.

In the first theorem, en is the electron energy counted from the midpoint between the chemical potentials, w = eV, Ts = kT and ds = k(T_L − T_R). The balance exponent is the logarithm of f_L(1 − f_R)/(f_R(1 − f_L)), where f_L and f_R are the Fermi occupations at that energy.

In the second theorem V = 0, z is the electron energy from the common chemical potential divided by kT, and tt = (T_L − T_R)/(2T).
-/

open Real

namespace ElectronTunnellingBetweenTwoGrapheneLayers

/-- The balance exponent, written as the difference of (energy − chemical potential)/(k × temperature) between R and L, equals a common factor times the sum of a bias term and a term proportional to the electron energy and the temperature difference. Here L is the hotter layer. -/
theorem balance_exponent_eq_bias_and_energy_terms (Ts en w ds : ℝ) (hTs : 0 < Ts) (hds : 0 < ds) (hne : Ts - ds / 2 ≠ 0)
    (hne1 : Ts ^ 2 - ds ^ 2 / 4 ≠ 0) :
    (en + w / 2) / (Ts - ds / 2) - (en - w / 2) / (Ts + ds / 2) = Ts * (w + en * ds / Ts) / (Ts ^ 2 - ds ^ 2 / 4) := by
  grind

/-- At zero bias, the difference f_L − f_R of the Fermi occupations at fixed energy has the derivative 2z·eᶻ/(eᶻ + 1)² with respect to tt, taken at equal temperatures. -/
theorem deriv_fermi_difference_at_equal_temperatures (z : ℝ) :
    deriv (fun tt ↦ 1 / (exp (z / (1 + tt)) + 1) - 1 / (exp (z / (1 - tt)) + 1)) 0 = 2 * z * exp z / (exp z + 1) ^ 2 := by
  have hder : HasDerivAt (fun tt ↦ 1 / (exp (z / (1 + tt)) + 1) - 1 / (exp (z / (1 - tt)) + 1)) _ 0 :=
    ((hasDerivAt_const _ 1).fun_div (((hasDerivAt_const _ z).fun_div ((hasDerivAt_id' _).const_add 1) (by positivity)).exp.add_const 1) (by positivity)).fun_sub ((hasDerivAt_const _ 1).fun_div (((hasDerivAt_const _ z).fun_div ((hasDerivAt_id' _).const_sub 1) (by positivity)).exp.add_const 1) (by positivity))
  rw [hder.deriv]
  ring

end ElectronTunnellingBetweenTwoGrapheneLayers
